import Mathlib

/-!
# Decay exponent of a two-pulse vibrational photon echo

A two-pulse infrared echo is recorded on the Si–H stretch of amorphous hydrogenated silicon. The pulses are weak and very short, t is their delay, and the field is sampled a time t after the second pulse. The frequency fluctuation is taken to be stationary and Gaussian, with zero mean and correlation function C(s) = w²·exp(−|s|/tau) + stat². Here w is the fluctuation amplitude, tau the correlation time, and stat the static width describing differences between bonds; w and stat are angular frequencies.

Phase averaging gives the echo field a factor exp(−F(t)), with F(t) = 4G(t) − G(2t), where the lineshape function G is C integrated twice from zero. G is the sum of a static part, stat²·t²/2, and a fluctuating part, w²·tau²·(exp(−t/tau) + t/tau − 1), called g at time t. These expressions are taken as given; the theorems evaluate each part's contribution to F.
-/

open Real

namespace DecayExponentOfATwoPulse

/-- The static part of the lineshape function contributes zero to the echo decay exponent: four times its value at t equals its value at 2t. -/
theorem static_width_cancels_in_echo_exponent (t stat : ℝ) (ht : 0 < t) (hstat : 0 < stat) :
    4 * stat ^ 2 * t ^ 2 / 2 - stat ^ 2 * (2 * t) ^ 2 / 2 = 0 := by
  ring

/-- For the fluctuating part of the lineshape function, four times its value g at t minus its value at 2t equals w²·tau²·(2x − 3 + 4·exp(−x) − exp(−2x)), with x = t/tau. -/
theorem fluctuating_part_of_echo_exponent_closed_form (w tau t g : ℝ) (hw : 0 < w) (htau : 0 < tau) (ht : 0 < t)
    (eg : g = w ^ 2 * tau ^ 2 * (exp ((-t) / tau) + t / tau - 1)) :
    4 * g - w ^ 2 * tau ^ 2 * (exp ((-(2 * t)) / tau) + 2 * t / tau - 1) = w ^ 2 * tau ^ 2 * (2 * (t / tau) - 3 + 4 * exp (-(t / tau)) - exp ((-2) * (t / tau))) := by
  subst eg
  ring

end DecayExponentOfATwoPulse
